import Mathlib

/-!
# Climbing a vibrational ladder with a chirped laser

A diatomic molecule is driven up its vibrational ladder by a laser whose angular frequency falls linearly at rate α. Level n has energy Eₙ/ħ = we·(n + 1/2) − wx·(n + 1/2)², where we is the harmonic angular frequency ωₑ and wx is the product ωₑxₑ with the anharmonicity constant xₑ.

The step n − 1 → n has Rabi frequency √n·Ω₀. Treated as an isolated Landau–Zener crossing, it succeeds with probability 1 − exp(−y), where y = nλ and λ = πΩ₀²/(2α). The probability P of reaching level N from level 0 is the product of these probabilities. The slope d ln P/d ln λ is then a sum of terms y/(exp(y) − 1), each of whose derivatives with respect to y has the sign of exp(y) − 1 − y·exp(y).
-/

open Real

namespace ClimbingAVibrationalLadderWithA

/-- The angular frequency (Eₙ − Eₙ₋₁)/ħ of the step n − 1 → n equals ωₑ − 2ωₑxₑ·n. -/
theorem step_frequency_linear_in_level (n we wx : ℝ) (hn : 0 < n) (hwe : 0 < we) (hwx : 0 < wx) :
    we * (n + 1 / 2) - wx * (n + 1 / 2) ^ 2 - (we * (n - 1 / 2) - wx * (n - 1 / 2) ^ 2) = we - 2 * wx * n := by
  ring

/-- For a positive Landau–Zener exponent y, the derivative of exp(y) − 1 − y·exp(y) with respect to y equals −y·exp(y). -/
theorem deriv_of_slope_term_sign_factor (y : ℝ) (hy : 0 < y) :
    deriv (fun y ↦ exp y - 1 - y * exp y) y = (-y) * exp y := by
  have hder : HasDerivAt (fun y ↦ exp y - 1 - y * exp y) _ y :=
    ((hasDerivAt_id' _).exp.sub_const 1).fun_sub ((hasDerivAt_id' _).fun_mul (hasDerivAt_id' _).exp)
  rw [hder.deriv]
  ring

end ClimbingAVibrationalLadderWithA
